import Mathlib

/-!
# Molten CaCl₂ with a third ionic species: composition and first-order terms of the long-wavelength structure factors

In molten CaCl₂ a mole fraction y is replaced by a chloride MCl_z with cation charge number z. The melt has nu ions per formula unit. The number fractions of Ca²⁺, Cl⁻ and M are x1, x2 and x3, and r is the partial volume of MCl_z divided by that of CaCl₂.

The following expressions are taken as given. The long-wavelength structure factors are Sᵢⱼ(0) = θxᵢxⱼ + σuᵢuⱼ, with u = (−r, z−2r, 1) and θ = ρk_BTκ_T (temperature T, ion density ρ and isothermal compressibility κ_T of the mixture). For ideal mixing, σ = y(1−y)/[nu·(1−y+ry)²]. To first order in y, the Faber–Ziman functions have the long-wavelength limits a₁₁(0) = θ − 2 + k11·y, a₁₂(0) = θ + 1 + k12·y and a₂₂(0) = θ − 1/2 + k22·y.
-/

open Real

namespace MoltenCaclWithAThirdIonic

/-- With nu = 3 + (z − 2)y ions per formula unit, the number fractions x1 = (1 − y)/nu, x2 = [2 + (z − 2)y]/nu and x3 = y/nu add up to one. -/
theorem ion_fractions_sum_to_one (z y nu x1 x2 x3 : ℝ) (hz : 0 < z) (hy : 0 < y) (hne : nu ≠ 0)
    (enu : nu = 3 + (z - 2) * y) (ex1 : x1 = (1 - y) / nu)
    (ex2 : x2 = (2 + (z - 2) * y) / nu) (ex3 : x3 = y / nu) :
    x1 + x2 + x3 = 1 := by
  subst ex3 ex2 ex1 enu
  grind

/-- For the number fractions of the mixture (1 − y) CaCl₂ + y MCl_z, the cation charge per ion, 2·x1 + z·x3, equals the chloride fraction x2. -/
theorem mixture_is_electroneutral (z y nu x1 x2 x3 : ℝ) (hz : 0 < z) (hy : 0 < y) (hne : nu ≠ 0)
    (enu : nu = 3 + (z - 2) * y) (ex1 : x1 = (1 - y) / nu)
    (ex2 : x2 = (2 + (z - 2) * y) / nu) (ex3 : x3 = y / nu) :
    2 * x1 + z * x3 = x2 := by
  subst ex3 ex2 ex1 enu
  ring

/-- The derivative of the reciprocal Ca²⁺ fraction 1/x1 with respect to y is z + 1 at y = 0. -/
theorem inverse_calcium_fraction_slope_at_pure_salt (z : ℝ) (hz : 0 < z) (hne : (1 - 0) / (3 + (z - 2) * 0) ≠ 0) (hne1 : 3 + (z - 2) * 0 ≠ 0) :
    deriv (fun y ↦ 1 / ((1 - y) / (3 + (z - 2) * y))) 0 = z + 1 := by
  have hder : HasDerivAt (fun y ↦ 1 / ((1 - y) / (3 + (z - 2) * y))) _ 0 :=
    (hasDerivAt_const _ 1).fun_div (((hasDerivAt_id' _).const_sub 1).fun_div (((hasDerivAt_id' _).const_mul (z - 2)).const_add 3) (by positivity)) (by positivity)
  rw [hder.deriv]
  ring

/-- The derivative of the reciprocal Cl⁻ fraction 1/x2 with respect to y is −(z − 2)/4 at y = 0. -/
theorem inverse_chloride_fraction_slope_at_pure_salt (z : ℝ) (hz : 0 < z) (hne : (2 + (z - 2) * 0) / (3 + (z - 2) * 0) ≠ 0)
    (hne1 : 3 + (z - 2) * 0 ≠ 0) :
    deriv (fun y ↦ 1 / ((2 + (z - 2) * y) / (3 + (z - 2) * y))) 0 = (-(z - 2)) / 4 := by
  have hder : HasDerivAt (fun y ↦ 1 / ((2 + (z - 2) * y) / (3 + (z - 2) * y))) _ 0 :=
    (hasDerivAt_const _ 1).fun_div ((((hasDerivAt_id' _).const_mul (z - 2)).const_add 2).fun_div (((hasDerivAt_id' _).const_mul (z - 2)).const_add 3) (by positivity)) (by positivity)
  rw [hder.deriv]
  ring

/-- For the first-order Faber–Ziman coefficients k11 = 3r² − z − 1, k12 = (3/2)r(2r − z) and k22 = [3(z − 2r)² + z − 2]/4, the combination k11 + k22 − 2·k12 equals (3/4)(z − 2)(z + 1), whatever the volume ratio r. -/
theorem faber_ziman_combination_independent_of_volume_ratio (z r k11 k12 k22 : ℝ) (hz : 0 < z) (hr : 0 < r) (ek11 : k11 = 3 * r ^ 2 - z - 1)
    (ek12 : k12 = 3 / 2 * r * (2 * r - z)) (ek22 : k22 = (3 * (z - 2 * r) ^ 2 + z - 2) / 4) :
    k11 + k22 - 2 * k12 = 3 / 4 * (z - 2) * (z + 1) := by
  subst ek22 ek12 ek11
  ring

/-- At fixed z and r, the derivative of the ideal-mixture expression for σ with respect to y is 1/3 at y = 0. -/
theorem ideal_mixture_sigma_slope_is_one_third (z r : ℝ) (hz : 0 < z) (hr : 0 < r) (hne : (3 + (z - 2) * 0) * (1 - 0 + r * 0) ^ 2 ≠ 0) :
    deriv (fun y ↦ y * (1 - y) / ((3 + (z - 2) * y) * (1 - y + r * y) ^ 2)) 0 = 1 / 3 := by
  have hder : HasDerivAt (fun y ↦ y * (1 - y) / ((3 + (z - 2) * y) * (1 - y + r * y) ^ 2)) _ 0 :=
    ((hasDerivAt_id' _).fun_mul ((hasDerivAt_id' _).const_sub 1)).fun_div ((((hasDerivAt_id' _).const_mul (z - 2)).const_add 3).fun_mul ((((hasDerivAt_id' _).const_sub 1).fun_add ((hasDerivAt_id' _).const_mul r)).fun_pow 2)) (by positivity)
  rw [hder.deriv]
  ring

end MoltenCaclWithAThirdIonic
